import Mathlib

/-!
# Ringdown of a resonator mode with linear and nonlinear damping

A vibration mode of a micro- or nanomechanical resonator moves freely after its drive is switched off at time 0. Its displacement x obeys x″ + gam x′ + et x² x′ + w² x + al x³ = 0, where primes denote time derivatives. Here gam is the linear damping rate, et the nonlinear damping coefficient, al the cubic stiffness coefficient (taken positive) and w the angular frequency of the mode without damping and cubic stiffness. Damping and cubic stiffness are weak, so the equations for amplitude a and phase φ in x = a cos(w t + φ), x′ = −a w sin(w t + φ) are averaged over one oscillation period. The symbol u is the square of the averaged amplitude at time t, and u0 is its value at time 0.
-/

open Real

namespace RingdownOfAResonatorModeWith

/-- The closed-form squared amplitude u of the ringdown changes in time at the rate −gam u − et u²/4, the sum of a linear and a nonlinear damping term. -/
theorem squared_amplitude_satisfies_averaged_decay_equation (gam et t u0 u : ℝ) (hgam : 0 < gam) (het : 0 < et) (ht : 0 < t) (hu0 : 0 < u0)
    (hne : 1 + et * u0 * (1 - exp ((-gam) * t)) / (4 * gam) ≠ 0)
    (eu : u = u0 * exp ((-gam) * t) / (1 + et * u0 * (1 - exp ((-gam) * t)) / (4 * gam))) :
    deriv (fun t ↦ u0 * exp ((-gam) * t) / (1 + et * u0 * (1 - exp ((-gam) * t)) / (4 * gam))) t = (-gam) * u - et * u ^ 2 / 4 := by
  subst eu
  have hder : HasDerivAt (fun t ↦ u0 * exp ((-gam) * t) / (1 + et * u0 * (1 - exp ((-gam) * t)) / (4 * gam))) _ t :=
    (((hasDerivAt_id' _).const_mul (-gam)).exp.const_mul u0).fun_div ((((((hasDerivAt_id' _).const_mul (-gam)).exp.const_sub 1).const_mul (et * u0)).div_const (4 * gam)).const_add 1) hne
  rw [hder.deriv]
  field_simp

/-- At time 0 the closed-form squared amplitude equals the initial value u0. -/
theorem squared_amplitude_at_time_zero (gam et u0 : ℝ) (hgam : 0 < gam) (het : 0 < et) (hu0 : 0 < u0)
    (hne : 1 + et * u0 * (1 - exp ((-gam) * 0)) / (4 * gam) ≠ 0) :
    u0 * exp ((-gam) * 0) / (1 + et * u0 * (1 - exp ((-gam) * 0)) / (4 * gam)) = u0 := by
  norm_num

/-- The time derivative of the closed-form, logarithmic phase shift is 3 al u/(8 w), with u the closed-form squared amplitude at the same time. -/
theorem phase_shift_rate_proportional_to_squared_amplitude (w gam et al t u0 u : ℝ) (hw : 0 < w) (hgam : 0 < gam) (het : 0 < et) (hal : 0 < al)
    (ht : 0 < t) (hu0 : 0 < u0) (hne : 1 + et * u0 * (1 - exp ((-gam) * t)) / (4 * gam) ≠ 0)
    (eu : u = u0 * exp ((-gam) * t) / (1 + et * u0 * (1 - exp ((-gam) * t)) / (4 * gam))) :
    deriv (fun t ↦ 3 * al / (2 * w * et) * log (1 + et * u0 * (1 - exp ((-gam) * t)) / (4 * gam))) t = 3 * al * u / (8 * w) := by
  subst eu
  have hder : HasDerivAt (fun t ↦ 3 * al / (2 * w * et) * log (1 + et * u0 * (1 - exp ((-gam) * t)) / (4 * gam))) _ t :=
    (((((((hasDerivAt_id' _).const_mul (-gam)).exp.const_sub 1).const_mul (et * u0)).div_const (4 * gam)).const_add 1).log hne).const_mul (3 * al / (2 * w * et))
  rw [hder.deriv]
  field_simp
  ring

end RingdownOfAResonatorModeWith
